import Mathlib

/-!
# Two-level model of multiphonon capture at low temperature

A trap couples to one harmonic mode with quantum ħω before and after capture. Capture releases l quanta, taking vibrational level m to m + l. For weak, coordinate-independent electronic coupling, the rate is proportional to the thermal average of the squared overlaps Aₘ of these levels. Level m has population (1 − z)zᵐ, where z = exp(−ħω/kT).

Keeping only m = 0 and 1, with renormalised populations 1 − f and f = z/(1 + z), gives the weight W₂ = (1 − f)A₀ + fA₁ = A₀(1 + Bf), where B = A₁/A₀ − 1. The ratio A₁/A₀ = (l + 1 − S)²/(l + 1), with S the Huang–Rhys factor, is taken as given.

In the theorem on B, s is S. In the theorem on W₂, s is A₀ and u is A₁.
-/

open Real

namespace TwoLevelModelOfMultiphononCapture

/-- With s the Huang–Rhys factor, the coefficient B = (l + 1 − s)²/(l + 1) − 1 equals l − 2s + s²/(l + 1). -/
theorem thermal_correction_coefficient_expanded (s l : ℝ) (hs : 0 < s) (hne : l + 1 ≠ 0) :
    (l + 1 - s) ^ 2 / (l + 1) - 1 = l - 2 * s + s ^ 2 / (l + 1) := by
  field_simp
  ring

/-- One minus the combined population (1 − z)(1 + z) of levels 0 and 1, which is the population left for all higher levels, equals z². -/
theorem omitted_levels_population_eq_boltzmann_factor_sq (z : ℝ) (hz : 0 < z) :
    1 - (1 - z) * (1 + z) = z ^ 2 := by
  ring

/-- With squared overlaps s = A₀ and u = A₁, the contribution (1 − z)(s + zu) of levels 0 and 1 to the capture weight equals (1 − z²) times the renormalised two-level weight W₂. -/
theorem lowest_two_levels_contribution_eq_scaled_two_level_weight (s u z : ℝ) (hs : 0 < s) (hu : 0 < u) (hz : 0 < z) :
    (1 - z) * (s + z * u) = (1 - z ^ 2) * ((1 - z / (1 + z)) * s + z / (1 + z) * u) := by
  field_simp
  ring

end TwoLevelModelOfMultiphononCapture
